import Mathlib

/-!
# Valence-band maximum of a zinc-blende semiconductor in a tight-binding model

In a zinc-blende crystal with orthonormal orbitals, nearest-neighbour coupling and no spin-orbit coupling, the cation and anion p orbitals at k = 0 form two levels for each Cartesian direction. The valence-band maximum is taken as the lower one, (ac + aa)/2 − √(((ac − aa)/2)² + V²). Here ac and aa are the p term values of cation and anion, with the energy zero chosen so that both are positive, and V > 0 is the p–p coupling summed over the four neighbours. D = ac − aa is the level separation, and dl is the depth of the maximum below the anion level. The polarity, written als or al, is D/2 divided by √(D²/4 + V²). The bond length is s, and q is the constant in the scaling V = q/s².
-/

open Real

namespace ValenceBandMaximumOfAZinc

/-- The derivative of the valence-band maximum with respect to the anion term value, at fixed cation term value and coupling, is (1 + als)/2. -/
theorem deriv_valence_band_max_anion_term (V aa ac als : ℝ) (hV : 0 < V) (haa : 0 < aa) (hac : 0 < ac)
    (hne : √(((ac - aa) / 2) ^ 2 + V ^ 2) ≠ 0)
    (eals : als = (ac - aa) / 2 / √(((ac - aa) / 2) ^ 2 + V ^ 2)) :
    deriv (fun aa ↦ (ac + aa) / 2 - √(((ac - aa) / 2) ^ 2 + V ^ 2)) aa = (1 + als) / 2 := by
  subst eals
  have hder : HasDerivAt (fun aa ↦ (ac + aa) / 2 - √(((ac - aa) / 2) ^ 2 + V ^ 2)) _ aa :=
    (((hasDerivAt_id' _).const_add ac).div_const 2).fun_sub ((((((hasDerivAt_id' _).const_sub ac).div_const 2).fun_pow 2).add_const (V ^ 2)).sqrt (by positivity))
  rw [hder.deriv]
  ring

/-- The derivative of the valence-band maximum with respect to the cation term value, at fixed anion term value and coupling, is (1 − als)/2. -/
theorem deriv_valence_band_max_cation_term (V aa ac als : ℝ) (hV : 0 < V) (haa : 0 < aa) (hac : 0 < ac)
    (hne : √(((ac - aa) / 2) ^ 2 + V ^ 2) ≠ 0)
    (eals : als = (ac - aa) / 2 / √(((ac - aa) / 2) ^ 2 + V ^ 2)) :
    deriv (fun ac ↦ (ac + aa) / 2 - √(((ac - aa) / 2) ^ 2 + V ^ 2)) ac = (1 - als) / 2 := by
  subst eals
  have hder : HasDerivAt (fun ac ↦ (ac + aa) / 2 - √(((ac - aa) / 2) ^ 2 + V ^ 2)) _ ac :=
    (((hasDerivAt_id' _).add_const aa).div_const 2).fun_sub ((((((hasDerivAt_id' _).sub_const aa).div_const 2).fun_pow 2).add_const (V ^ 2)).sqrt (by positivity))
  rw [hder.deriv]
  ring

/-- At fixed term values, the bond length times the derivative of the bond-length-dependent part of the valence-band maximum with respect to the bond length is 2V²/√(D²/4 + V²), where V = q/s². -/
theorem bond_length_mul_deriv_valence_band_max (D q s : ℝ) (hD : 0 < D) (hq : 0 < q) (hs : 0 < s) :
    s * deriv (fun s ↦ -√(D ^ 2 / 4 + (q / s ^ 2) ^ 2)) s = 2 * (q / s ^ 2) ^ 2 / √(D ^ 2 / 4 + (q / s ^ 2) ^ 2) := by
  have hder : HasDerivAt (fun s ↦ -√(D ^ 2 / 4 + (q / s ^ 2) ^ 2)) _ s :=
    (((((hasDerivAt_const _ q).fun_div ((hasDerivAt_id' _).fun_pow 2) (by positivity)).fun_pow 2).const_add (D ^ 2 / 4)).sqrt (by positivity)).fun_neg
  rw [hder.deriv]
  grind

/-- The depth of the valence-band maximum below the anion level, divided by the separation of the cation and anion levels, is (1 − al)/(2·al). -/
theorem depth_div_level_separation_eq_polarity_ratio (V D al dl : ℝ) (hV : 0 < V) (hD : 0 < D) (eal : al = D / 2 / √(D ^ 2 / 4 + V ^ 2))
    (edl : dl = √(D ^ 2 / 4 + V ^ 2) - D / 2) :
    dl / D = (1 - al) / (2 * al) := by
  subst edl eal
  field_simp

end ValenceBandMaximumOfAZinc
